import Mathlib

/-!
# Density-dependent effective pair potential of a square-well gas with a three-body term

A classical gas of number density n, with bs = 1/(kT), has a pair potential v (hard core of diameter lo, well of depth es out to radius hi < 2·lo) and a triplet energy w, equal to ws when all three distances are below hi, otherwise zero. With e = exp(−bs·v), activity z, Q1 = ∫(e₁₃−1)d³r₃ and Q2 = ∫(e₁₃e₂₃exp(−bs·w)−1)d³r₃ − 2·Q1, the pair distribution is g = e₁₂(1+z(Q2+2·Q1))/(1+z·Q1)² to first order in z. To lowest order in w and n, the pair potential reproducing g is v+dvs, where dvs = n∫w·e₁₃e₂₃d³r₃. For a separation r between lo and hi, Lhh, Lhl and Lll are the overlap volumes of spheres r apart with radii (hi,hi), (hi,lo) and (lo,lo). With Js = ∫∫w·e₁₂e₁₃e₂₃d³r₂d³r₃ and a constant cs, adding cs·dvs to v changes the free energy per molecule by cs·n²·Js/2.
-/

open Real

namespace DensityDependentEffectivePairPotentialOf

/-- For positive Q1 and Q2, the ratio (1 + z(Q2 + 2·Q1))/(1 + z·Q1)², which represents g/e₁₂, has derivative Q2 with respect to the activity at z = 0. -/
theorem pair_distribution_first_order_activity_coefficient (Q1 Q2 : ℝ) (hQ1 : 0 < Q1) (hQ2 : 0 < Q2) (hne : (1 + 0 * Q1) ^ 2 ≠ 0) :
    deriv (fun z ↦ (1 + z * (Q2 + 2 * Q1)) / (1 + z * Q1) ^ 2) 0 = Q2 := by
  have hder : HasDerivAt (fun z ↦ (1 + z * (Q2 + 2 * Q1)) / (1 + z * Q1) ^ 2) _ 0 :=
    (((hasDerivAt_id' _).mul_const (Q2 + 2 * Q1)).const_add 1).fun_div ((((hasDerivAt_id' _).mul_const Q1).const_add 1).fun_pow 2) (by positivity)
  rw [hder.deriv]
  ring

/-- With the given formulas for the sphere overlap volumes, n·ws·exp(2·bs·es) times the shell overlap volume Lhh − 2·Lhl + Lll equals the pair potential shift dvs = n·ws·exp(2·bs·es)·π(hi² − lo²)²/(2r). -/
theorem pair_potential_shift_from_sphere_overlap_volumes (r lo hi n bs es ws Lhh Lhl Lll dvs : ℝ) (hr : 0 < r) (hlo : 0 < lo) (hhi : 0 < hi)
    (hn : 0 < n) (hbs : 0 < bs) (hes : 0 < es) (hws : 0 < ws)
    (eLhh : Lhh = π * (2 * hi - r) ^ 2 * (r ^ 2 + 4 * r * hi) / (12 * r))
    (eLhl : Lhl = π * (hi + lo - r) ^ 2 * (r ^ 2 + 2 * r * (hi + lo) - 3 * (hi - lo) ^ 2) / (12 * r))
    (eLll : Lll = π * (2 * lo - r) ^ 2 * (r ^ 2 + 4 * r * lo) / (12 * r))
    (edvs : dvs = n * ws * exp (2 * bs * es) * π * (hi ^ 2 - lo ^ 2) ^ 2 / (2 * r)) :
    n * ws * exp (2 * bs * es) * (Lhh - 2 * Lhl + Lll) = dvs := by
  subst edvs eLll eLhl eLhh
  ring

/-- For Js = π²(hi² − lo²)³·ws·exp(3·bs·es), the pressure change, taken as n² times the density derivative of the free energy change per molecule cs·n²·Js/2, equals cs·n³·Js. -/
theorem pressure_change_from_free_energy_change (lo hi n bs es ws cs Js : ℝ) (hlo : 0 < lo) (hhi : 0 < hi) (hn : 0 < n) (hbs : 0 < bs)
    (hes : 0 < es) (hws : 0 < ws) (hcs : 0 < cs)
    (eJs : Js = π ^ 2 * (hi ^ 2 - lo ^ 2) ^ 3 * ws * exp (3 * bs * es)) :
    n ^ 2 * deriv (fun n ↦ cs * n ^ 2 * (π ^ 2 * (hi ^ 2 - lo ^ 2) ^ 3 * ws * exp (3 * bs * es)) / 2) n = cs * n ^ 3 * Js := by
  subst eJs
  have hder : HasDerivAt (fun n ↦ cs * n ^ 2 * (π ^ 2 * (hi ^ 2 - lo ^ 2) ^ 3 * ws * exp (3 * bs * es)) / 2) _ n :=
    ((((hasDerivAt_id' _).fun_pow 2).const_mul cs).mul_const (π ^ 2 * (hi ^ 2 - lo ^ 2) ^ 3 * ws * exp (3 * bs * es))).div_const 2
  rw [hder.deriv]
  ring

/-- At fixed core diameter lo, the logarithmic derivative of hi² − lo² with respect to the logarithm of the well radius hi is 2·hi²/(hi² − lo²). -/
theorem relative_sensitivity_of_squared_radius_difference_to_well_radius (lo hi : ℝ) (hlo : 0 < lo) (hhi : 0 < hi) (hne : hi ^ 2 - lo ^ 2 ≠ 0) :
    hi * deriv (fun hi ↦ hi ^ 2 - lo ^ 2) hi / (hi ^ 2 - lo ^ 2) = 2 * hi ^ 2 / (hi ^ 2 - lo ^ 2) := by
  have hder : HasDerivAt (fun hi ↦ hi ^ 2 - lo ^ 2) _ hi :=
    ((hasDerivAt_id' _).fun_pow 2).sub_const (lo ^ 2)
  rw [hder.deriv]
  ring

end DensityDependentEffectivePairPotentialOf
